import Mathlib

/-!
# Algebraic steps for the McGuire cluster of attracting bosons on a line

N identical bosons of mass m on a line attract through the pair potential −gδ(xᵢ−xₖ), g>0. The ground state is proportional to exp(−(κ/2)Σ|xᵢ−xₖ|), summed over pairs, with energy E_N = −N(N²−1)/24 in units of mg²/ħ². In these units the Gross–Pitaevskii bright soliton has chemical potential μ = −N²/8. The symbol kap is the inverse length κ = mg/ħ², and s = 1/(Nκ). For four ordered particles, r1, r2, r3 are the gaps between neighbours, from left to right.

At position x from the centre of mass, the density is ρ(x) = (N/s)Σ(−1)^(j−1) j c_j exp(−j|x|/s), where the index j runs from 1 to N−1, c_1 = (N−1)/N and c_(j+1) = c_j(N−1−j)/(N+j). These formulas are taken as given. The theorems check algebraic steps, treating N and j as real numbers.
-/

open Real

namespace AlgebraicStepsForTheMcguireCluster

/-- For four ordered particles, the six pair distances add up to 1·3·r1 + 2·2·r2 + 3·1·r3. Each gap is weighted by the number of particles on its left times the number on its right. -/
theorem four_particle_pair_distances_in_terms_of_gaps (r1 r2 r3 : ℝ) (hr1 : 0 < r1) (hr2 : 0 < r2) (hr3 : 0 < r3) :
    r1 + r2 + r3 + (r1 + r2) + (r2 + r3) + (r1 + r2 + r3) = 1 * 3 * r1 + 2 * 2 * r2 + 3 * 1 * r3 := by
  ring

/-- For four ordered particles, the position of the second from the left, measured from the centre of mass in units of s = 1/(4κ), equals t₁/3 − t₂/2 − t₃/3, with the scaled gaps t₁ = 3κ·r1, t₂ = 4κ·r2 and t₃ = 3κ·r3. -/
theorem second_of_four_positions_in_scaled_gaps (kap r1 r2 r3 : ℝ) (hkap : 0 < kap) (hr1 : 0 < r1) (hr2 : 0 < r2) (hr3 : 0 < r3) :
    4 * kap * (r1 - (r1 + (r1 + r2) + (r1 + r2 + r3)) / 4) = 3 * kap * r1 / 3 - 4 * kap * r2 / 2 - 3 * kap * r3 / 3 := by
  ring

/-- The weights (N−1+j)(2j−1)/(2(2N−3)) and (N−1−j)(2j+1)/(2(2N−3)), which split the term j·c_j of the alternating sum for the central density into two telescoping parts, add up to j. -/
theorem central_density_telescoping_weights_sum_to_index (N j : ℝ) (hN : 0 < N) (hj : 0 < j) (hne : 2 * (2 * N - 3) ≠ 0) :
    ((N - 1 + j) * (2 * j - 1) + (N - 1 - j) * (2 * j + 1)) / (2 * (2 * N - 3)) = j := by
  grind

/-- The expression N(N−1)/(2(2N−3)) for s·ρ(0), the central density in units of 1/s, equals N/4 times the factor 1 + 1/(2N−3). -/
theorem central_density_two_forms_agree (N : ℝ) (hN : 0 < N) (hne : 2 * (2 * N - 3) ≠ 0) (hne1 : 2 * N - 3 ≠ 0) :
    N * (N - 1) / (2 * (2 * N - 3)) = N / 4 * (1 + 1 / (2 * N - 3)) := by
  grind

/-- In units of mg²/ħ², the energy change E_N − E_(N−1) on adding the last particle to the cluster equals the soliton's chemical potential −N²/8 times 1 − 1/N. -/
theorem energy_of_adding_last_particle_vs_soliton_chemical_potential (N : ℝ) (hN : 0 < N) :
    (-(N * (N ^ 2 - 1) - (N - 1) * ((N - 1) ^ 2 - 1))) / 24 = (-N ^ 2) / 8 * (1 - 1 / N) := by
  field_simp
  ring

end AlgebraicStepsForTheMcguireCluster
